import Mathlib

/-!
# Second-order energy of two electrons in a periodic tetragonal cell and its plane-wave cutoff error

Two opposite-spin electrons occupy a periodic tetragonal cell with a neutralizing background (atomic units). The cell has edges L, L, yL, aspect ratio y and volume Ω = yL³. The Coulomb interaction scatters the pair from rest to wave vectors (q, −q) with matrix element 4π/(Ωq²) and kinetic cost q². Each nonzero q lowers the second-order energy by the squared matrix element over q². In the first theorem, x is the reduced wave number: q = 2πx/L.

The plane-wave basis ends at reduced wave number p, so q_c = 2πp/L. It contains M = M₀ + P waves, with smooth count M₀ = 4πyp³/3 and lattice remainder P. Summation by parts gives the energy missed by this basis as −4(M₀ − P)/(9π²M₀²) plus an integral involving P. In the theorem on the actual count, x is M₀ and s is P.
-/

open Real

namespace SecondOrderEnergyOfTwoElectrons

/-- For q = 2πx/L, the squared matrix element 4π/(Ωq²) divided by the kinetic cost q² equals 1/(4π⁴y²x⁶), which does not depend on the cell size L. -/
theorem second_order_term_independent_of_cell_size (x y L : ℝ) (hx : 0 < x) (hy : 0 < y) (hL : 0 < L) :
    (4 * π / (y * L ^ 3 * (2 * π * x / L) ^ 2)) ^ 2 / (2 * π * x / L) ^ 2 = 1 / (4 * π ^ 4 * y ^ 2 * x ^ 6) := by
  field_simp
  ring

/-- The magnitude 1/(4π⁴y²p⁶) of a second-order term at the cutoff equals 4/(9π²M₀²), where M₀ = 4πyp³/3 is the smooth count of plane waves. -/
theorem second_order_term_at_cutoff_via_smooth_count (y p : ℝ) (hy : 0 < y) (hp : 0 < p) :
    1 / (4 * π ^ 4 * y ^ 2 * p ^ 6) = 4 / (9 * π ^ 2 * (4 * π * y * p ^ 3 / 3) ^ 2) := by
  ring

/-- For a positive smooth count x = M₀ and a positive remainder s = P, the factor (M₀ − P)/M₀² equals 1/M minus P²/(M₀²M), where M = M₀ + P is the actual count. -/
theorem actual_count_absorbs_boundary_term_to_first_order (x s : ℝ) (hx : 0 < x) (hs : 0 < s) :
    (x - s) / x ^ 2 = 1 / (x + s) - s ^ 2 / (x ^ 2 * (x + s)) := by
  field_simp
  ring

/-- The expression 1/(3π³yp³) for the magnitude of the leading large-basis error equals 8/(3Ωq_c³), with cell volume Ω = yL³ and cutoff wave number q_c = 2πp/L. -/
theorem leading_cutoff_error_via_volume_and_cutoff_wave_number (y p L : ℝ) (hy : 0 < y) (hp : 0 < p) (hL : 0 < L) :
    1 / (3 * π ^ 3 * y * p ^ 3) = 8 / (3 * y * L ^ 3 * (2 * π * p / L) ^ 3) := by
  field_simp
  ring

end SecondOrderEnergyOfTwoElectrons
